import Mathlib

/-!
# Ground-doublet g factor and chlorine hyperfine multiplicities in a model of IrCl₆²⁻

IrCl₆²⁻ is modelled as an octahedral t₂g⁵ complex in its spin–orbit ground doublet, with effective spin S̃. The one-electron Zeeman operator is μ_B B·(l + 2s). The symbol kk is the orbital reduction factor k, taken positive: the ratio of a matrix element of l between the antibonding t₂g orbitals to that between pure d functions. It is taken as given that, in the chosen doublet basis, l acts as −(4/3)k S̃ and s as −(1/3)S̃. The Zeeman operator then becomes g μ_B B·S̃.

With the field along a bond axis, two ³⁵Cl nuclei, each of spin 3/2, lie on that axis. The symbol x is a positive counting variable: its exponent is m + 3/2 for one nucleus with projection m, and M + 3 for the pair with total projection M.
-/

open Real

namespace GroundDoubletGFactorAndChlorine

/-- The orbital contribution −4k/3 and twice the spin projection factor −1/3 add up to −(2 + 4k)/3, the g factor of the doublet. -/
theorem doublet_g_factor_from_orbital_and_spin_parts (kk : ℝ) (hkk : 0 < kk) :
    kk * ((-4) / 3) + 2 * ((-1) / 3) = (-(2 + 4 * kk)) / 3 := by
  ring

/-- The square of 1 + x + x² + x³, the counting polynomial of one spin-3/2 nucleus, has the coefficients 1, 2, 3, 4, 3, 2, 1. These are the numbers of ways in which two such nuclei give the total projections M = −3, …, 3. -/
theorem two_spin_three_halves_projection_multiplicities (x : ℝ) (hx : 0 < x) :
    (1 + x + x ^ 2 + x ^ 3) ^ 2 = 1 + 2 * x + 3 * x ^ 2 + 4 * x ^ 3 + 3 * x ^ 4 + 2 * x ^ 5 + x ^ 6 := by
  ring

end GroundDoubletGFactorAndChlorine
